import Mathlib

/-!
# Dudarev DFT+U energy and electron localisation at an oxygen vacancy in CeO₂

Dudarev's +U energy is the spherically averaged Hartree–Fock energy of a 4f shell minus the fully localised double counting Edc. Us and Js are the averaged Coulomb and exchange parameters; x0…x6 and y0…y6 are the spin-up and spin-down occupation eigenvalues, with sums Nup and Ndn and total Ntot. With ue = Us−Js, an orbital of occupation n has +U energy ue·n(1−n)/2 and potential ue·(1/2−n).

The four Ce neighbours of an oxygen vacancy in CeO₂ are modelled as two independent pairs, each holding one spin-up electron. The orbitals, one per site, are orthonormal, with zero on-site energy and hopping element −ts within a pair. A pair's site occupations are na = (1+p)/2 and nb = (1−p)/2, so p is their difference, and sv = √(1−p²). With in-phase amplitudes, a pair has hopping energy −ts·sv and +U energy ue·sv²/4.
-/

open Real

namespace DudarevDftUEnergyAndElectron

/-- The spherically averaged Hartree–Fock energy, with the sum of squared occupation eigenvalues replaced by Ntot as in the fully localised limit, equals the double counting Edc = Us·Ntot(Ntot−1)/2 − (Js/2)·[Nup(Nup−1) + Ndn(Ndn−1)]. -/
theorem hartree_fock_with_linear_trace_eq_double_counting (Us Js x0 x1 x2 x3 x4 x5 x6 y0 y1 y2 y3 y4 y5 y6 Ndn Nup Ntot Edc : ℝ) (hUs : 0 < Us)
    (hJs : 0 < Js) (hx0 : 0 < x0) (hx1 : 0 < x1) (hx2 : 0 < x2) (hx3 : 0 < x3) (hx4 : 0 < x4)
    (hx5 : 0 < x5) (hx6 : 0 < x6) (hy0 : 0 < y0) (hy1 : 0 < y1) (hy2 : 0 < y2) (hy3 : 0 < y3)
    (hy4 : 0 < y4) (hy5 : 0 < y5) (hy6 : 0 < y6)
    (eNdn : Ndn = y0 + y1 + y2 + y3 + y4 + y5 + y6)
    (eNup : Nup = x0 + x1 + x2 + x3 + x4 + x5 + x6) (eNtot : Ntot = Nup + Ndn)
    (eEdc : Edc = Us * Ntot * (Ntot - 1) / 2 - Js / 2 * (Nup * (Nup - 1) + Ndn * (Ndn - 1))) :
    Us / 2 * Ntot ^ 2 - Js / 2 * (Nup ^ 2 + Ndn ^ 2) - (Us - Js) / 2 * Ntot = Edc := by
  subst eEdc eNtot eNup eNdn
  ring

/-- The hopping energy plus the +U energy of a pair equals (ue/4)·(sv − 2ts/ue)² − ts²/ue. -/
theorem pair_energy_completed_square (ue ts sv : ℝ) (hue : 0 < ue) (hts : 0 < ts) (hsv : 0 < sv) :
    (-ts) * sv + ue * sv ^ 2 / 4 = ue / 4 * (sv - 2 * ts / ue) ^ 2 - ts ^ 2 / ue := by
  field_simp
  ring

/-- Twice the difference between the equal-sharing pair energy −ts + ue/4 and −ts²/ue, the energy of a localised pair when ue > 2ts, equals (ue − 2ts)²/(2ue). -/
theorem localisation_gain_per_vacancy_closed_form (ue ts : ℝ) (hue : 0 < ue) (hts : 0 < ts) :
    2 * ((-ts) + ue / 4 + ts ^ 2 / ue) = (ue - 2 * ts) ^ 2 / (2 * ue) := by
  field_simp
  ring

/-- The corrections to the eigenvalue sum, ue·n²/2 for a site of occupation n, add up over the two sites of a pair to (ue/4)·(1 + p²). -/
theorem pair_eigenvalue_sum_correction_from_occupation_difference (ue p na nb : ℝ) (hue : 0 < ue) (hp : 0 < p) (ena : na = (1 + p) / 2)
    (enb : nb = (1 - p) / 2) :
    ue / 2 * (na ^ 2 + nb ^ 2) = ue / 4 * (1 + p ^ 2) := by
  subst enb ena
  ring

/-- The +U potential weighted by the occupation and summed over the two sites of a pair equals −ue·p²/2. -/
theorem pair_plus_u_potential_expectation_value (ue p na nb : ℝ) (hue : 0 < ue) (hp : 0 < p) (ena : na = (1 + p) / 2)
    (enb : nb = (1 - p) / 2) :
    ue * ((1 / 2 - na) * na + (1 / 2 - nb) * nb) = (-ue) * p ^ 2 / 2 := by
  subst enb ena
  ring

end DudarevDftUEnergyAndElectron
